import Mathlib

/-!
# Residual step in polishing with a pressure threshold

An oxide surface with raised and recessed areas, separated by a step, is polished by an elastic pad that acts as independent springs on a rigid, flat backing. Material is removed only where the local pressure exceeds a threshold. Here p is the mean pressure on the surface, s the threshold pressure, q the pad stiffness per unit area (pressure per length), and r the area fraction of the raised areas, with 0 < r < 1. The contact step p/(r·q) is the largest step at which the pad still touches the recessed areas. For p < s < p/r, a larger initial step shrinks towards the residual step (s − p)/((1 − r)·q), at which the pressure on the raised areas equals the threshold.
-/

open Real

namespace ResidualStepInPolishingWithA

/-- The contact step minus the residual step equals (p/r − s)/((1 − r)·q). -/
theorem contact_step_sub_residual_step (p s q r : ℝ) (hp : 0 < p) (hs : 0 < s) (hq : 0 < q) (hr : 0 < r) (hne : (1 - r) * q ≠ 0) :
    p / (r * q) - (s - p) / ((1 - r) * q) = (p / r - s) / ((1 - r) * q) := by
  grind

/-- The derivative of the residual step with respect to the area fraction r of the raised areas, at fixed pressures and pad stiffness, is (s − p)/((1 − r)²·q). -/
theorem deriv_residual_step_wrt_area_fraction (p s q r : ℝ) (hp : 0 < p) (hs : 0 < s) (hq : 0 < q) (hr : 0 < r) (hne : (1 - r) * q ≠ 0)
    (hne1 : (1 - r) ^ 2 * q ≠ 0) :
    deriv (fun r ↦ (s - p) / ((1 - r) * q)) r = (s - p) / ((1 - r) ^ 2 * q) := by
  have hder : HasDerivAt (fun r ↦ (s - p) / ((1 - r) * q)) _ r :=
    (hasDerivAt_const _ (s - p)).fun_div (((hasDerivAt_id' _).const_sub 1).mul_const q) hne
  rw [hder.deriv]
  field_simp
  ring

/-- When the area fraction of the raised areas is p/s, the expression for the residual step equals s/q, the threshold pressure divided by the pad stiffness per unit area. -/
theorem residual_step_at_area_fraction_p_div_s (p s q : ℝ) (hp : 0 < p) (hs : 0 < s) (hq : 0 < q) (hne : (1 - p / s) * q ≠ 0) :
    (s - p) / ((1 - p / s) * q) = s / q := by
  grind

end ResidualStepInPolishingWithA
